import Mathlib

/-!
# Reading the CO/CO₂ ratio from a Richardson–Jeffes chart

The chart plots the oxygen potential RT ln p(O₂) against temperature. Its ratio scale gives r = p(CO)/p(CO₂) for 2CO + O₂ = 2CO₂ with ideal gases. This reaction has standard enthalpy change hh, entropy change ss and constant heat-capacity change cc; hk, sk and ck are the same for 2M + O₂ = 2MO, with pure metal M and oxide MO and no phase transition. All are per mole of O₂, the enthalpies and entropies at the reference temperature t0. Rg is the gas constant and tt the temperature of use. Straight chart lines neglect cc and ck. A ray from the pole (0, hh) through (tt, yy) meets the scale's vertical edge, at temperature te, at height ye. The M/MO oxygen potential is ylin on the straight line and ytrue with the heat-capacity correction, where gs = tt ln(tt/t0) − tt + t0.
-/

open Real

namespace ReadingTheCoCoRatioFrom

/-- The value of ln r given by the straight-line formula at the point where the ray meets the edge equals the value at the original point (tt, yy), whatever the positive edge temperature te. -/
theorem chart_log_ratio_independent_of_edge_temperature (tt te Rg hh ss yy ye : ℝ) (htt : 0 < tt) (hte : 0 < te) (hRg : 0 < Rg)
    (eye : ye = hh + (yy - hh) * te / tt) :
    (hh - te * ss - ye) / (2 * Rg * te) = (hh - tt * ss - yy) / (2 * Rg * tt) := by
  subst eye
  field_simp
  ring

/-- For the gas in equilibrium with M and MO, ln r with both heat-capacity corrections minus ln r from the two straight lines equals −(cc − ck)·gs/(2·Rg·tt). -/
theorem log_ratio_correction_from_heat_capacity_difference (tt t0 Rg hh ss cc hk sk ck gs ylin ytrue : ℝ) (htt : 0 < tt) (ht0 : 0 < t0)
    (hRg : 0 < Rg) (egs : gs = tt * log (tt / t0) - tt + t0) (eylin : ylin = hk - tt * sk)
    (eytrue : ytrue = ylin - ck * gs) :
    (hh - tt * ss - cc * gs - ytrue) / (2 * Rg * tt) - (hh - tt * ss - ylin) / (2 * Rg * tt) = (-(cc - ck)) * gs / (2 * Rg * tt) := by
  subst eytrue eylin egs
  ring

end ReadingTheCoCoRatioFrom
